import Mathlib

/-!
# The third-order Birch equation of state for K₀′ < 4

A solid is compressed at fixed temperature and obeys the third-order Birch equation of state, P3 = (3k/2)(x⁷ − x⁵)[1 − b(x² − 1)]. Here P3 is the pressure and x = (V₀/V)^(1/3), where V is the volume and V₀ its value at zero pressure. The symbol k is the bulk modulus at zero pressure, and b = (3/4)(4 − K₀′), where K₀′ is the pressure derivative of the bulk modulus at zero pressure. The case considered is b > 0, that is K₀′ < 4. With y = x², the bulk modulus of the compressed solid vanishes where 9b y² − 7(1 + 2b) y + 5(1 + b) = 0, called the quadratic for zero bulk modulus below.
-/

open Real

namespace TheThirdOrderBirchEquationOf

/-- The third-order Birch pressure, multiplied out, is a sum of terms in x⁹, x⁷ and x⁵ with coefficients −b, 1 + 2b and −(1 + b), times the common factor 3k/2. -/
theorem birch_pressure_expanded_in_powers_of_x (x b k P3 : ℝ) (hx : 0 < x) (hb : 0 < b) (hk : 0 < k)
    (eP3 : P3 = 3 * k / 2 * (x ^ 7 - x ^ 5) * (1 - b * (x ^ 2 - 1))) :
    P3 = 3 * k / 2 * ((-b) * x ^ 9 + (1 + 2 * b) * x ^ 7 - (1 + b) * x ^ 5) := by
  subst eP3
  ring

/-- The discriminant of the quadratic for zero bulk modulus equals 49 + 16b + 16b². -/
theorem discriminant_of_zero_bulk_modulus_quadratic (b : ℝ) (hb : 0 < b) :
    49 * (1 + 2 * b) ^ 2 - 180 * b * (1 + b) = 49 + 16 * b + 16 * b ^ 2 := by
  ring

/-- At the uncompressed state, y = 1, the left side of the quadratic for zero bulk modulus equals −2, whatever the value of b > 0. -/
theorem zero_bulk_modulus_quadratic_at_uncompressed_state (b : ℝ) (hb : 0 < b) :
    9 * b - 7 * (1 + 2 * b) + 5 * (1 + b) = -2 := by
  ring

end TheThirdOrderBirchEquationOf
